import Mathlib

/-!
# Algebraic relations among the polarizabilities and dispersion coefficients of the quantum Drude oscillator

A quantum Drude oscillator is a particle of mass m and charge −q bound to a fixed centre of charge +q by an isotropic spring of angular frequency w (Gaussian units). hb is ħ, and s = hb/(m·w) is twice each coordinate's ground-state variance. al1, al2c and al3c are the dipole, quadrupole and octupole polarizabilities, for Racah-normalized spherical multipoles. Two identical ground-state oscillators at distance R, without exchange or retardation, have second-order Coulomb energy −C6c/R⁶ − C8c/R⁸ − C10c/R¹⁰ − …, a formal series defining the dispersion coefficients. Ic2, Ic3 and Ic4 are the integrals of c², c³ and c⁴ over imaginary time τ from 0 to ∞, where c = (s/2)·exp(−w·τ) is a coordinate's ground-state autocorrelation. The closed forms of these polarizabilities, coefficients and integrals are premises; the theorems are algebraic consequences, with q, m, w, hb and s positive.
-/

open Real

namespace AlgebraicRelationsAmongThePolarizabilitiesAnd

/-- For the oscillator's dispersion coefficients C6c = (3/4)·al1²·hb·w, C8c = 5·s·C6c and C10c = (245/8)·s²·C6c, the ratio C6c·C10c/C8c² equals 49/40, whatever the oscillator's parameters. -/
theorem dispersion_coefficient_ratio_eq_49_div_40 (s q w hb al1 C6c C10c C8c : ℝ) (hs : 0 < s) (hq : 0 < q) (hw : 0 < w) (hhb : 0 < hb)
    (eal1 : al1 = q ^ 2 * s / (hb * w)) (eC6c : C6c = 3 * al1 ^ 2 * hb * w / 4)
    (eC10c : C10c = 245 * s ^ 2 * C6c / 8) (eC8c : C8c = 5 * s * C6c) :
    C6c * C10c / C8c ^ 2 = 49 / 40 := by
  subst eC8c eC10c eC6c eal1
  field_simp
  ring

/-- For the oscillator's polarizabilities al1 = q²·s/(hb·w), al2c = (3/4)·s·al1 and al3c = (5/4)·s²·al1, the ratio al2c²/(al1·al3c) equals 9/20, whatever the oscillator's parameters. -/
theorem polarizability_ratio_eq_9_div_20 (s q w hb al1 al2c al3c : ℝ) (hs : 0 < s) (hq : 0 < q) (hw : 0 < w) (hhb : 0 < hb)
    (eal1 : al1 = q ^ 2 * s / (hb * w)) (eal2c : al2c = 3 * s * al1 / 4)
    (eal3c : al3c = 5 * s ^ 2 * al1 / 4) :
    al2c ^ 2 / (al1 * al3c) = 9 / 20 := by
  subst eal3c eal2c eal1
  field_simp
  ring

/-- With al1 = q²·s/(hb·w) and C6c = (3/4)·al1²·hb·w, the combination 4·C6c/(3·al1²) equals the oscillator's energy quantum hb·w. -/
theorem energy_quantum_from_dipole_polarizability_and_c6 (s q w hb al1 C6c : ℝ) (hs : 0 < s) (hq : 0 < q) (hw : 0 < w) (hhb : 0 < hb)
    (eal1 : al1 = q ^ 2 * s / (hb * w)) (eC6c : C6c = 3 * al1 ^ 2 * hb * w / 4) :
    4 * C6c / (3 * al1 ^ 2) = hb * w := by
  subst eC6c eal1
  field_simp

/-- The combination 15·hb²·al1²/(4·C8c) equals the mass m. Here the dipole polarizability al1 = q²·s/(hb·w) and the dispersion coefficient C8c = 5·s·(3/4)·al1²·hb·w are written out in full, with s = hb/(m·w). -/
theorem mass_from_dipole_polarizability_and_c8 (q m w hb : ℝ) (hq : 0 < q) (hm : 0 < m) (hw : 0 < w) (hhb : 0 < hb) :
    15 * hb ^ 2 * (q ^ 2 * (hb / (m * w)) / (hb * w)) ^ 2 / (4 * (5 * (hb / (m * w)) * (3 * (q ^ 2 * (hb / (m * w)) / (hb * w)) ^ 2 * hb * w / 4))) = m := by
  field_simp
  ring

/-- With al1 = q²·s/(hb·w), C6c = (3/4)·al1²·hb·w and C8c = 5·s·C6c, the combination 20·C6c²/(3·al1·C8c) equals the squared charge q². -/
theorem charge_squared_from_dipole_polarizability_c6_and_c8 (s q w hb al1 C6c C8c : ℝ) (hs : 0 < s) (hq : 0 < q) (hw : 0 < w) (hhb : 0 < hb)
    (eal1 : al1 = q ^ 2 * s / (hb * w)) (eC6c : C6c = 3 * al1 ^ 2 * hb * w / 4)
    (eC8c : C8c = 5 * s * C6c) :
    20 * C6c ^ 2 / (3 * al1 * C8c) = q ^ 2 := by
  subst eC8c eC6c eal1
  field_simp
  ring

/-- If the correlation integrals Ic2, Ic3 and Ic4 have the values (s/2)ⁿ/(n·w) for n = 2, 3 and 4, the ratio Ic2·Ic4/Ic3² equals 9/8. -/
theorem correlation_integral_ratio_eq_9_div_8 (s w Ic2 Ic3 Ic4 : ℝ) (hs : 0 < s) (hw : 0 < w) (eIc2 : Ic2 = (s / 2) ^ 2 / (2 * w))
    (eIc3 : Ic3 = (s / 2) ^ 3 / (3 * w)) (eIc4 : Ic4 = (s / 2) ^ 4 / (4 * w)) :
    Ic2 * Ic4 / Ic3 ^ 2 = 9 / 8 := by
  subst eIc4 eIc3 eIc2
  field_simp
  ring

end AlgebraicRelationsAmongThePolarizabilitiesAnd
